import Mathlib

/-!
# Silicon consumed by a dopant glass: sensitivity to temperature and dose

A glass supplies a dopant oxide M₂Oᵥ to planar silicon; v is the dopant's oxidation number. Silicon reduces the oxide, releasing a net dose of q dopant atoms per area. In addition, ph molecules of O₂ per area react from the gas. All this oxygen ends in SiO₂, so v·q/4 + ph silicon atoms per area are oxidised. At fixed densities, the thicknesses of silicon consumed and oxide formed are proportional to this count.

For the temperature dependence, no gas oxygen reacts, the interface concentration is constant, and the crystal is semi-infinite and initially undoped. The diffusivity D = D₀·exp(−Es/Ts) is independent of concentration, with D₀ constant, Ts the absolute temperature, and Es = E/k_B the activation energy divided by Boltzmann's constant. The dose then scales as √(Dt), so at fixed duration t both thicknesses are proportional to √(exp(−Es/Ts)).
-/

open Real

namespace SiliconConsumedByADopantGlass

/-- For positive Es and Ts, the logarithm of √(exp(−Es/Ts)), the temperature factor of the diffusion length, has derivative Es/(2·Ts²) with respect to the temperature Ts. -/
theorem log_temperature_derivative_of_sqrt_arrhenius_factor (Es Ts : ℝ) (hEs : 0 < Es) (hTs : 0 < Ts) :
    deriv (fun Ts ↦ log (√(exp ((-Es) / Ts)))) Ts = Es / (2 * Ts ^ 2) := by
  have hder : HasDerivAt (fun Ts ↦ log (√(exp ((-Es) / Ts)))) _ Ts :=
    (((hasDerivAt_const _ (-Es)).fun_div (hasDerivAt_id' _) (by positivity)).exp.sqrt (by positivity)).log (by positivity)
  rw [hder.deriv]
  field_simp
  rw [Real.sq_sqrt (by positivity)]
  ring

/-- For positive v, q and ph, the dose q times the derivative of ln(v·q/4 + ph) with respect to q, at fixed v and ph, equals (v·q/4)/(v·q/4 + ph). That is, the relative sensitivity of the amount of oxidised silicon to the dose equals the share of the oxygen that comes from the dopant oxide. -/
theorem dose_sensitivity_of_oxidised_silicon_eq_dopant_oxide_share (v q ph : ℝ) (hv : 0 < v) (hq : 0 < q) (hph : 0 < ph) :
    q * deriv (fun q ↦ log (v * q / 4 + ph)) q = v * q / 4 / (v * q / 4 + ph) := by
  have hder : HasDerivAt (fun q ↦ log (v * q / 4 + ph)) _ q :=
    ((((hasDerivAt_id' _).const_mul v).div_const 4).add_const ph).log (by positivity)
  rw [hder.deriv]
  ring

end SiliconConsumedByADopantGlass
